import Mathlib

/-!
# Mobile fraction of zinc in silicon under self-interstitial injection

Zinc in silicon switches between a mobile interstitial state Mᵢ and an immobile substitutional state Mₛ by the kick-out reaction Mᵢ ⇌ Mₛ + I, where I is a silicon self-interstitial. A zinc atom is modelled as a two-state process with constant rates: a for Mᵢ → Mₛ and b for Mₛ → Mᵢ. The probability that it is interstitial at time t is pocc, with initial value p0.

The supersaturation ss is the self-interstitial concentration divided by its equilibrium value, and rr is the ratio of substitutional to interstitial zinc at equilibrium (ss = 1). Both are uniform and constant. The release rate b is assumed proportional to the self-interstitial concentration, and detailed balance at equilibrium then gives b = a·ss/rr. This expression is taken as a premise. All of these quantities are taken to be positive.
-/

open Real

namespace MobileFractionOfZincInSilicon

/-- The probability of being interstitial, pocc = b/(a + b) + (p0 − b/(a + b))·exp(−(a + b)t), satisfies the two-state rate equation d(pocc)/dt = −a·pocc + b·(1 − pocc) at times t > 0. -/
theorem interstitial_probability_solves_rate_equation (a b t p0 pocc : ℝ) (ha : 0 < a) (hb : 0 < b) (ht : 0 < t) (hp0 : 0 < p0)
    (epocc : pocc = b / (a + b) + (p0 - b / (a + b)) * exp ((-(a + b)) * t)) :
    deriv (fun t ↦ b / (a + b) + (p0 - b / (a + b)) * exp ((-(a + b)) * t)) t = (-a) * pocc + b * (1 - pocc) := by
  subst epocc
  have hder : HasDerivAt (fun t ↦ b / (a + b) + (p0 - b / (a + b)) * exp ((-(a + b)) * t)) _ t :=
    (((hasDerivAt_id' _).const_mul (-(a + b))).exp.const_mul (p0 - b / (a + b))).const_add (b / (a + b))
  rw [hder.deriv]
  field_simp
  ring

/-- With the release rate b = a·ss/rr, the stationary mobile fraction b/(a + b) equals 1/(1 + rr/ss), independent of the rate a. -/
theorem stationary_mobile_fraction_in_terms_of_supersaturation (rr ss a : ℝ) (hrr : 0 < rr) (hss : 0 < ss) (ha : 0 < a) :
    a * ss / rr / (a + a * ss / rr) = 1 / (1 + rr / ss) := by
  field_simp
  ring

end MobileFractionOfZincInSilicon
